import Mathlib

/-!
# Oxide reduction into a platinum alloy: first-order coefficients and the saturation condition

Hydrogen reduces an oxide MO_z (z = zz) at unit activity, and the metal M dissolves in platinum. With ideal gases, equilibrium requires a·r^z = K, where a is M's activity, r = p(H₂O)/p(H₂), and K is the equilibrium constant. Alloying raises r by the gain Γ = a^(−1/z).

The alloy is a regular solution with M mole fraction xv, interaction energy Ω and w = Ω/RT: ln a = ln xv + w(1−xv)² and ln a_Pt = ln(1−xv) + w·xv². Coexistence with the compound Pt₃M, of formation Gibbs energy −bRT, requires a·a_Pt³ = e^(−b), giving the plateau gain e^(b/z)·a_Pt^(3/z).

In a closed vessel with excess oxide, nv is the initial amount of dry hydrogen and yv the amount of oxide reduced, both per mole of platinum. Then r = z·yv/(nv−z·yv) and, in the unsaturated solution, xv = yv/(1+yv).
-/

open Real

namespace OxideReductionIntoAPlatinumAlloy

/-- The factor exp(−(w(1−xv)² − w)/zz), by which the gain differs from the dilute power law (xv·e^w)^(−1/zz), has derivative 2w/zz with respect to xv at xv = 0. -/
theorem dilute_gain_correction_slope (w zz : ℝ) (hzz : 0 < zz) :
    deriv (fun xv ↦ exp ((-(w * (1 - xv) ^ 2 - w)) / zz)) 0 = 2 * w / zz := by
  have hder : HasDerivAt (fun xv ↦ exp ((-(w * (1 - xv) ^ 2 - w)) / zz)) _ 0 :=
    ((((((hasDerivAt_id' _).const_sub 1).fun_pow 2).const_mul w).sub_const w).fun_neg.div_const zz).exp
  rw [hder.deriv]
  simp
  ring

/-- In ln a + 3 ln a_Pt, the logarithm of the activity product that fixes saturation with Pt₃M, the coefficient (1−xv)² + 3xv² of w equals 1 − 2xv + 4xv². -/
theorem interaction_coefficient_in_saturation_condition (xv : ℝ) (hxv : 0 < xv) :
    (1 - xv) ^ 2 + 3 * xv ^ 2 = 1 - 2 * xv + 4 * xv ^ 2 := by
  ring

/-- The factor a_Pt^(3/zz) of the plateau gain, taken as a function of the mole fraction xv, has derivative −3/zz at xv = 0, whatever the value of w. -/
theorem plateau_gain_factor_slope (w zz : ℝ) (hzz : 0 < zz) :
    deriv (fun xv ↦ exp (3 * (log (1 - xv) + w * xv ^ 2) / zz)) 0 = (-3) / zz := by
  have hder : HasDerivAt (fun xv ↦ exp (3 * (log (1 - xv) + w * xv ^ 2) / zz)) _ 0 :=
    ((((((hasDerivAt_id' _).const_sub 1).log (by positivity)).fun_add (((hasDerivAt_id' _).fun_pow 2).const_mul w)).const_mul 3).div_const zz).exp
  rw [hder.deriv]
  norm_num

/-- For the unsaturated solution in the closed vessel, the part of ln(a·r^zz) left after subtracting (zz+1)·ln yv + zz·ln(zz/nv) is zz·ln(nv/(nv − zz·yv)) − ln(1+yv) + w/(1+yv)². Its derivative with respect to yv at yv = 0 is zz²/nv − 1 − 2w. -/
theorem closed_vessel_equilibrium_linear_coefficient (w zz nv : ℝ) (hzz : 0 < zz) (hnv : 0 < nv) (hne : nv - zz * 0 ≠ 0)
    (hne1 : (1 + 0) ^ 2 ≠ 0) :
    deriv (fun yv ↦ zz * log (nv / (nv - zz * yv)) - log (1 + yv) + w / (1 + yv) ^ 2) 0 = zz ^ 2 / nv - 1 - 2 * w := by
  have hder : HasDerivAt (fun yv ↦ zz * log (nv / (nv - zz * yv)) - log (1 + yv) + w / (1 + yv) ^ 2) _ 0 :=
    (((((hasDerivAt_const _ nv).fun_div (((hasDerivAt_id' _).const_mul zz).const_sub nv) (by positivity)).log (by positivity)).const_mul zz).fun_sub (((hasDerivAt_id' _).const_add 1).log (by positivity))).fun_add ((hasDerivAt_const _ w).fun_div (((hasDerivAt_id' _).const_add 1).fun_pow 2) (by positivity))
  rw [hder.deriv]
  field_simp
  ring

end OxideReductionIntoAPlatinumAlloy
